import Mathlib

/-!
# Bilinear binning of transistor model parameters

A compact transistor model divides the plane of channel length and width into rectangular bins. With u = 1/length and v = 1/width, a bin has edges u1, u2 and v1, v2. A parameter has corner values T11, T21, T12, T22 (first index length, second width). Its interpolant is PA = P0s + PLs·u + PWs·v + PPs·u·v, with coefficients computed from the corner values. The relative positions in the bin are sA = (u − u2)/(u1 − u2) and tt = (v − v2)/(v1 − v2). For the interpolation error, the parameter is taken as k1·u² + k2·v².

The last theorem concerns a model threshold voltage at fixed width. Its length-dependent part is am/Lx − dm·exp(−Lx/ell), where Lx is the channel length, am the coefficient of 1/Lx at that width, dm the roll-off amplitude and ell the roll-off decay length.
-/

open Real

namespace BilinearBinningOfTransistorModelParameters

/-- The bilinear interpolant with coefficients computed from the four corner values equals the sum of these values weighted by products of sA or 1 − sA with tt or 1 − tt. -/
theorem bilinear_interpolant_eq_weighted_corner_values (u v u1 u2 v1 v2 T11 T12 T21 T22 PPs PLs PWs P0s PA sA tt : ℝ) (hu : 0 < u) (hv : 0 < v)
    (hu1 : 0 < u1) (hu2 : 0 < u2) (hv1 : 0 < v1) (hv2 : 0 < v2)
    (hne : (u1 - u2) * (v1 - v2) ≠ 0) (hne1 : u1 - u2 ≠ 0) (hne2 : v1 - v2 ≠ 0)
    (ePPs : PPs = (T11 - T21 - T12 + T22) / ((u1 - u2) * (v1 - v2)))
    (ePLs : PLs = (T11 - T21) / (u1 - u2) - PPs * v1)
    (ePWs : PWs = (T11 - T12) / (v1 - v2) - PPs * u1)
    (eP0s : P0s = T11 - PLs * u1 - PWs * v1 - PPs * u1 * v1)
    (ePA : PA = P0s + PLs * u + PWs * v + PPs * u * v) (esA : sA = (u - u2) / (u1 - u2))
    (ett : tt = (v - v2) / (v1 - v2)) :
    PA = sA * tt * T11 + (1 - sA) * tt * T21 + sA * (1 - tt) * T12 + (1 - sA) * (1 - tt) * T22 := by
  subst ett esA ePA eP0s ePWs ePLs ePPs
  field_simp
  ring

/-- For the parameter k1·u² + k2·v², the mean of the four corner values exceeds the value at the bin's midpoint in u and v by one eighth of the sum of each second derivative (2·k1 and 2·k2) times the squared bin size in its direction. -/
theorem midpoint_interpolation_error_of_quadratic (u1 u2 v1 v2 k1 k2 : ℝ) (hu1 : 0 < u1) (hu2 : 0 < u2) (hv1 : 0 < v1) (hv2 : 0 < v2)
    (hk1 : 0 < k1) (hk2 : 0 < k2) :
    (k1 * u1 ^ 2 + k1 * u2 ^ 2) / 2 + (k2 * v1 ^ 2 + k2 * v2 ^ 2) / 2 - k1 * ((u1 + u2) / 2) ^ 2 - k2 * ((v1 + v2) / 2) ^ 2 = (2 * k1 * (u1 - u2) ^ 2 + 2 * k2 * (v1 - v2) ^ 2) / 8 := by
  ring

/-- The derivative of the length-dependent part of the threshold voltage with respect to channel length equals dm·ell/Lx² times the difference between (Lx/ell)²·exp(−Lx/ell) and the constant am/(dm·ell). -/
theorem deriv_threshold_voltage_wrt_length (Lx ell am dm : ℝ) (hLx : 0 < Lx) (hell : 0 < ell) (ham : 0 < am) (hdm : 0 < dm) :
    deriv (fun Lx ↦ am / Lx - dm * exp ((-Lx) / ell)) Lx = dm * ell / Lx ^ 2 * ((Lx / ell) ^ 2 * exp ((-Lx) / ell) - am / (dm * ell)) := by
  have hder : HasDerivAt (fun Lx ↦ am / Lx - dm * exp ((-Lx) / ell)) _ Lx :=
    ((hasDerivAt_const _ am).fun_div (hasDerivAt_id' _) (by positivity)).fun_sub (((hasDerivAt_id' _).fun_neg.div_const ell).exp.const_mul dm)
  rw [hder.deriv]
  field_simp
  ring

end BilinearBinningOfTransistorModelParameters
